import Mathlib

/-!
# Coherent resonance fluorescence of a driven two-level emitter

A two-level emitter is driven by a classical monochromatic field, in the rotating-wave approximation with Markovian damping. Gm is the spontaneous emission rate Γ = 1/T₁, Om the Rabi frequency Ω, and De the detuning Δ (laser minus transition angular frequency). With pure dephasing rate γφ, the dipole decays at the rate 1/T₂ = Γ/2 + γφ; the expression Gm / 2 + 0 is this rate for γφ = 0. The symbol et is η = T₂/(2T₁), and sat is the saturation parameter s = Ω²T₁T₂/(1 + Δ²T₂²).

The steady state of the optical Bloch equations gives the coherent (elastic) photon scattering rate R_coh = (Γ/2)ηs/(1 + s)² and the coherent fraction of the scattered light f = η/(1 + s). These expressions are taken as given; the theorems are algebra and calculus steps on them.
-/

open Real

namespace CoherentResonanceFluorescenceOfADriven

/-- For s > 0, the factor s/(1 + s)² in the coherent scattering rate has the derivative (1 − s)/(1 + s)³ with respect to the saturation parameter s. -/
theorem deriv_coherent_rate_saturation_factor (sat : ℝ) (hsat : 0 < sat) :
    deriv (fun sat ↦ sat / (1 + sat) ^ 2) sat = (1 - sat) / (1 + sat) ^ 3 := by
  have hder : HasDerivAt (fun sat ↦ sat / (1 + sat) ^ 2) _ sat :=
    (hasDerivAt_id' _).fun_div (((hasDerivAt_id' _).const_add 1).fun_pow 2) (by positivity)
  rw [hder.deriv]
  field_simp
  ring

/-- For positive Γ, s and η, the coherent rate (Γ/2)ηs/(1 + s)² equals (Γ/2)f(1 − f/η), where f = η/(1 + s) is the coherent fraction. -/
theorem coherent_rate_in_terms_of_coherent_fraction (Gm sat et : ℝ) (hGm : 0 < Gm) (hsat : 0 < sat) (het : 0 < et) :
    Gm / 2 * et * sat / (1 + sat) ^ 2 = Gm / 2 * (et / (1 + sat)) * (1 - et / (1 + sat) / et) := by
  field_simp
  ring

/-- Without pure dephasing, so that T₁ = 1/Γ and T₂ = 2/Γ, the saturation parameter Ω²T₁T₂/(1 + Δ²T₂²) equals 2Ω²/(Γ² + 4Δ²). -/
theorem saturation_parameter_for_purely_radiative_damping (Gm Om De : ℝ) (hGm : 0 < Gm) (hOm : 0 < Om) (hne : 1 + De ^ 2 / (Gm / 2 + 0) ^ 2 ≠ 0)
    (hne1 : Gm * (Gm / 2 + 0) ≠ 0) (hne2 : (Gm / 2 + 0) ^ 2 ≠ 0)
    (hne3 : Gm ^ 2 + 4 * De ^ 2 ≠ 0) :
    Om ^ 2 / (Gm * (Gm / 2 + 0)) / (1 + De ^ 2 / (Gm / 2 + 0) ^ 2) = 2 * Om ^ 2 / (Gm ^ 2 + 4 * De ^ 2) := by
  field_simp
  ring

end CoherentResonanceFluorescenceOfADriven
